import Mathlib

/-!
# Word-line coupling loss in a two-transistor gain cell

A gain cell's storage node is written to potential v0. The write transistor (threshold vt) turns off, and the word line falls a further vs = v0 + vt − vl to its low level vl. The node has constant capacitances cc to the word line and cn to all other conductors, held at fixed potentials. Charge conservation makes a floating node's potential drop by vs·cc/(cc + cn); this loss formula is taken as given. The permitted loss is vm.

In a parallel-plate model without edge fields, d1 and e1 are the thickness and permittivity between node and word line, d2 and e2 those between node and ground.

With constant leakage conductance g to the bit line at v0, the potential changes v (node) and u (word line) obey (cc + cn)·dv/dt + g·v = cc·du/dt. Here t is time since turn-off and tf the fall's duration.
-/

open Real

namespace WordLineCouplingLossInA

/-- For cn = cc·(vs/vm − 1), the floating-node loss vs·cc/(cc + cn) equals the permitted loss vm. -/
theorem loss_equals_budget_at_threshold_capacitance (cc vs vm : ℝ) (hcc : 0 < cc) (hvs : 0 < vs) (hvm : 0 < vm)
    (hne : cc + cc * (vs / vm - 1) ≠ 0) :
    vs * cc / (cc + cc * (vs / vm - 1)) = vm := by
  grind

/-- In the parallel-plate model, the grounded-side layer's share of the total thickness-to-permittivity ratio, (d2/e2)/(d1/e1 + d2/e2), equals the coupling ratio formed from the capacitances per unit area, (e1/d1)/(e1/d1 + e2/d2). -/
theorem plate_divider_fraction_eq_coupling_ratio (d1 d2 e1 e2 : ℝ) (hd1 : 0 < d1) (hd2 : 0 < d2) (he1 : 0 < e1) (he2 : 0 < e2) :
    d2 / e2 / (d1 / e1 + d2 / e2) = e1 / d1 / (e1 / d1 + e2 / d2) := by
  field_simp
  ring

/-- For the linear word-line ramp u = −vs·t/tf and a constant conductance g > 0, the response v = −(cc·vs/(g·tf))·(1 − exp(−g·t/(cc + cn))) satisfies (cc + cn)·dv/dt + g·v = cc·du/dt at times t > 0. -/
theorem ramp_response_satisfies_node_equation (cc cn g vs t tf : ℝ) (hcc : 0 < cc) (hcn : 0 < cn) (hg : 0 < g) (hvs : 0 < vs)
    (ht : 0 < t) (htf : 0 < tf) :
    (cc + cn) * deriv (fun t ↦ (-cc) * vs / (g * tf) * (1 - exp ((-g) * t / (cc + cn)))) t - cc * vs / tf * (1 - exp ((-g) * t / (cc + cn))) = cc * deriv (fun t ↦ (-vs) * t / tf) t := by
  have hder1 : HasDerivAt (fun t ↦ (-cc) * vs / (g * tf) * (1 - exp ((-g) * t / (cc + cn)))) _ t :=
    ((((hasDerivAt_id' _).const_mul (-g)).div_const (cc + cn)).exp.const_sub 1).const_mul ((-cc) * vs / (g * tf))
  have hder2 : HasDerivAt (fun t ↦ (-vs) * t / tf) _ t :=
    ((hasDerivAt_id' _).const_mul (-vs)).div_const tf
  rw [hder1.deriv, hder2.deriv]
  field_simp
  ring

/-- With κ = cc/(cc + cn) and positive cc, cn, v0, vt and vl, the written level minus the loss, v0 − κ·(v0 + vt − vl), equals the scaled level (1 − κ)·v0 minus an offset κ·(vt − vl) that does not depend on v0. -/
theorem stored_potential_eq_scaled_level_minus_offset (cc cn v0 vt vl : ℝ) (hcc : 0 < cc) (hcn : 0 < cn) (hv0 : 0 < v0) (hvt : 0 < vt)
    (hvl : 0 < vl) :
    v0 - cc / (cc + cn) * (v0 + vt - vl) = (1 - cc / (cc + cn)) * v0 - cc / (cc + cn) * (vt - vl) := by
  ring

end WordLineCouplingLossInA
